import Mathlib

/-!
# Phase-space theory of a complex separating into an atom and a diatom: state density and capture flux

A complex separates into an atom and a rigid-rotor diatom. By detailed balance in microcanonical equilibrium, the outgoing flux equals the capture flux, which is treated classically. Here m is the fragments' reduced mass, p their relative momentum, hb is ħ, and h = 2πħ. Free relative motion has speed p/m and density of states ρ_T = 4πmp/h³ per unit volume and energy; x is the radius of an enclosing sphere. For impact parameter b, lam = pb/ħ is the orbital angular momentum in units of ħ. The rotor and total angular momenta have lengths jh = j + 1/2 and Jh = J + 1/2 in these units, and degeneracies 2·jh and 2·Jh. The angle γ between rotor and orbital angular momenta obeys cos γ = (Jh² − jh² − lam²)/(2·jh·lam). The rotor is isotropically oriented, so cos γ is uniform on [−1, 1].
-/

open Real

namespace PhaseSpaceTheoryOfAComplex

/-- The volume 4πx³/3 of the sphere times the translational density of states ρ_T equals 2mpx³/(3πħ³). -/
theorem sphere_volume_mul_translational_density (x m p hb : ℝ) (hx : 0 < x) (hm : 0 < m) (hp : 0 < p) (hhb : 0 < hb) :
    4 * π * x ^ 3 / 3 * 4 * π * m * p / (2 * π * hb) ^ 3 = 2 * m * p * x ^ 3 / (3 * π * hb ^ 3) := by
  field_simp
  ring

/-- The density ρ_T times the speed p/m times the derivative of the area πb² with respect to lam, where b = ħ·lam/p, equals 2·lam/h. This is the incoming flux per rotor state, per unit energy and per unit lam. -/
theorem ring_flux_per_unit_orbital_angular_momentum (m p hb lam : ℝ) (hm : 0 < m) (hp : 0 < p) (hhb : 0 < hb) (hlam : 0 < lam) :
    4 * π * m * p / (2 * π * hb) ^ 3 * (p / m) * deriv (fun lam ↦ π * (hb * lam / p) ^ 2) lam = 2 * lam / (2 * π * hb) := by
  have hder : HasDerivAt (fun lam ↦ π * (hb * lam / p) ^ 2) _ lam :=
    ((((hasDerivAt_id' _).const_mul hb).div_const p).fun_pow 2).const_mul π
  rw [hder.deriv]
  grind

/-- Half the derivative of cos γ with respect to Jh equals Jh/(2·jh·lam). Where the three lengths form a triangle, this is the probability density of Jh. -/
theorem half_deriv_cos_angle_wrt_total_angular_momentum (lam jh Jh : ℝ) (hlam : 0 < lam) (hjh : 0 < jh) (hJh : 0 < Jh) :
    deriv (fun Jh ↦ (Jh ^ 2 - jh ^ 2 - lam ^ 2) / (2 * jh * lam)) Jh / 2 = Jh / (2 * jh * lam) := by
  have hder : HasDerivAt (fun Jh ↦ (Jh ^ 2 - jh ^ 2 - lam ^ 2) / (2 * jh * lam)) _ Jh :=
    ((((hasDerivAt_id' _).fun_pow 2).sub_const (jh ^ 2)).sub_const (lam ^ 2)).div_const (2 * jh * lam)
  rw [hder.deriv]
  ring

/-- The rotor degeneracy 2·jh times the orbital factor 2·lam times half the derivative of cos γ with respect to Jh equals 2·Jh, independent of jh and lam. -/
theorem rotor_and_orbital_degeneracies_cancel (lam jh Jh : ℝ) (hlam : 0 < lam) (hjh : 0 < jh) (hJh : 0 < Jh) :
    2 * jh * 2 * lam * deriv (fun Jh ↦ (Jh ^ 2 - jh ^ 2 - lam ^ 2) / (2 * jh * lam)) Jh / 2 = 2 * Jh := by
  have hder : HasDerivAt (fun Jh ↦ (Jh ^ 2 - jh ^ 2 - lam ^ 2) / (2 * jh * lam)) _ Jh :=
    ((((hasDerivAt_id' _).fun_pow 2).sub_const (jh ^ 2)).sub_const (lam ^ 2)).div_const (2 * jh * lam)
  rw [hder.deriv]
  field_simp
  ring

end PhaseSpaceTheoryOfAComplex
